import Mathlib

/-!
# Recombination of Br atoms in H₂ + Br₂ after the light is cut

Light splits Br₂ in a uniform mixture of H₂ and Br₂ and is then cut. Temperature and the concentrations of H₂, Br₂ and third bodies are fixed. H atoms are quasi-stationary, so the chain steps Br + H₂ → HBr + H and H + Br₂ → HBr + Br leave the number of Br atoms unchanged. Dark initiation, wall loss and reverse reactions of HBr are neglected, and Br is lost only by recombination in pairs.

t is the time since the cut and r0 the Br concentration at the cut. kk is the recombination coefficient, third-body concentration included: kk·[Br]² recombination events occur per volume and time, each removing two atoms. x = 2·kk·r0·t is the dimensionless dark time. The comparison is with an exponential decay r0·exp(−x), whose loss constant per atom stays at its initial value 2·kk·r0.
-/

open Real

namespace RecombinationOfBrAtomsInH

/-- The Br concentration [Br] = r0/(1 + 2·kk·r0·t) satisfies the dark rate equation d[Br]/dt = −2·kk·[Br]² at every time t > 0 after the cut. -/
theorem br_decay_satisfies_quadratic_recombination_law (t kk r0 : ℝ) (ht : 0 < t) (hkk : 0 < kk) (hr0 : 0 < r0) :
    deriv (fun t ↦ r0 / (1 + 2 * kk * r0 * t)) t = (-2) * kk * (r0 / (1 + 2 * kk * r0 * t)) ^ 2 := by
  have hder : HasDerivAt (fun t ↦ r0 / (1 + 2 * kk * r0 * t)) _ t :=
    (hasDerivAt_const _ r0).fun_div (((hasDerivAt_id' _).const_mul (2 * kk * r0)).const_add 1) (by positivity)
  rw [hder.deriv]
  field_simp
  ring

/-- The ratio of the Br concentration under pair recombination to that under exponential decay, exp(x)/(1 + x), has the derivative x·exp(x)/(1 + x)² with respect to the dimensionless dark time x, for x > 0. -/
theorem deriv_ratio_of_quadratic_to_exponential_decay (x : ℝ) (hx : 0 < x) :
    deriv (fun x ↦ exp x / (1 + x)) x = x * exp x / (1 + x) ^ 2 := by
  have hder : HasDerivAt (fun x ↦ exp x / (1 + x)) _ x :=
    (hasDerivAt_id' _).exp.fun_div ((hasDerivAt_id' _).const_add 1) (by positivity)
  rw [hder.deriv]
  ring

end RecombinationOfBrAtomsInH
